import Mathlib

/-!
# Trap-assisted and radiative recombination in GaAs after a flash

A flash ending at t = 0 leaves equal, uniform densities c0 of electrons and holes in a GaAs film that had no free carriers before. The pairs vanish by capture at one kind of trap and by radiative recombination; carrier emission from traps, thermal generation, surface loss and reabsorption of emitted photons are left out. The trap density is dens, a is the coefficient for electron capture by empty traps, and b that for hole capture by filled traps. The filled fraction of the traps is a/(a + b) from the start. k1 is the first-order rate constant of trapping, and k2 is half the radiative coefficient, so that the radiative loss rate is 2·k2 times the squared pair density. cs is the pair density at time t by the decay law k1·c0/((k1 + 2·k2·c0)·exp(k1·t) − 2·k2·c0), and s is a positive scale factor.
-/

open Real

namespace TrapAssistedAndRadiativeRecombinationIn

/-- When the filled fraction of the traps is a/(a + b), the first-order rate constant for electron capture by the empty traps is dens·a·b/(a + b). -/
theorem electron_capture_rate_constant_at_initial_filling (a b dens : ℝ) (ha : 0 < a) (hb : 0 < b) (hdens : 0 < dens) :
    a * dens * (1 - a / (a + b)) = dens * a * b / (a + b) := by
  field_simp
  ring

/-- When the filled fraction of the traps is a/(a + b), the first-order rate constant for hole capture by the filled traps is dens·a·b/(a + b). -/
theorem hole_capture_rate_constant_at_initial_filling (a b dens : ℝ) (ha : 0 < a) (hb : 0 < b) (hdens : 0 < dens) :
    b * dens * (a / (a + b)) = dens * a * b / (a + b) := by
  ring

/-- The time derivative of the pair density given by the decay law is −k1·cs − 2·k2·cs², the sum of a first-order and a second-order loss. -/
theorem decay_law_satisfies_mixed_order_rate_equation (k1 k2 c0 t cs : ℝ) (hk1 : 0 < k1) (hk2 : 0 < k2) (hc0 : 0 < c0) (ht : 0 < t)
    (hne : (k1 + 2 * k2 * c0) * exp (k1 * t) - 2 * k2 * c0 ≠ 0)
    (ecs : cs = k1 * c0 / ((k1 + 2 * k2 * c0) * exp (k1 * t) - 2 * k2 * c0)) :
    deriv (fun t ↦ k1 * c0 / ((k1 + 2 * k2 * c0) * exp (k1 * t) - 2 * k2 * c0)) t = (-k1) * cs - 2 * k2 * cs ^ 2 := by
  subst ecs
  have hder : HasDerivAt (fun t ↦ k1 * c0 / ((k1 + 2 * k2 * c0) * exp (k1 * t) - 2 * k2 * c0)) _ t :=
    (hasDerivAt_const _ (k1 * c0)).fun_div ((((hasDerivAt_id' _).const_mul k1).exp.const_mul (k1 + 2 * k2 * c0)).sub_const (2 * k2 * c0)) hne
  rw [hder.deriv]
  field_simp
  ring

/-- If k2 is multiplied by s and c0 is divided by s, the pair density given by the decay law, multiplied by s, equals the original density cs at the same time. -/
theorem scaled_density_unchanged_under_parameter_rescaling (k1 k2 c0 t s cs : ℝ) (hk1 : 0 < k1) (hk2 : 0 < k2) (hc0 : 0 < c0) (ht : 0 < t)
    (hs : 0 < s) (hne : (k1 + 2 * k2 * c0) * exp (k1 * t) - 2 * k2 * c0 ≠ 0)
    (hne1 : (k1 + 2 * (s * k2) * (c0 / s)) * exp (k1 * t) - 2 * (s * k2) * (c0 / s) ≠ 0)
    (ecs : cs = k1 * c0 / ((k1 + 2 * k2 * c0) * exp (k1 * t) - 2 * k2 * c0)) :
    s * (k1 * (c0 / s) / ((k1 + 2 * (s * k2) * (c0 / s)) * exp (k1 * t) - 2 * (s * k2) * (c0 / s))) = cs := by
  subst ecs
  field_simp

end TrapAssistedAndRadiativeRecombinationIn
